import Mathlib

/-!
# Matching a film growth law to a power-law oxidation current in metal polishing

In chemical-mechanical polishing, a pad asperity bares a metal site, which then reoxidises. At time t after contact, the anodic current density is assumed to be A·t^(−u), with exponent 0 < u < 1. With Ω the metal volume consumed per unit charge, a = ΩA, and metal is consumed at speed v = a·t^(−u). This speed falls at the rate −dv/dt = u·a·t^(−(u+1)).

Alternatively, suppose the oxidised metal stays in a film of metal-equivalent thickness x, growing as v = dx/dt = K·x^(−p), with K, p > 0. Then −dv/dt = p·K^(−1/p)·v^(2+1/p).

The theorems are algebraic steps in matching the two descriptions by writing −dv/dt as a power of v in each. In them, log is the natural logarithm.
-/

open Real

namespace MatchingAFilmGrowthLawTo

/-- For positive a, t and u, the logarithm of the slowing rate u·a·t^(−(u+1)) equals the logarithm of u·a^(−1/u)·v^(1+1/u), where v = a·t^(−u). Both sides are written expanded in log u, log a and log t. -/
theorem log_slowing_rate_in_terms_of_growth_speed (a t u : ℝ) (ha : 0 < a) (ht : 0 < t) (hu : 0 < u) :
    log u + log a - (u + 1) * log t = log u - log a / u + (1 + 1 / u) * (log a - u * log t) := by
  field_simp
  ring

/-- For positive u ≠ 1 and the choice p = u/(1 − u), the exponent 2 + 1/p of v in the film law's slowing rate equals the exponent 1 + 1/u obtained from the power-law current. -/
theorem growth_law_exponent_matches_current_exponent (u : ℝ) (hu : 0 < u) (hne : u / (1 - u) ≠ 0) (hne1 : 1 - u ≠ 0) :
    2 + 1 / (u / (1 - u)) = 1 + 1 / u := by
  field_simp
  ring

end MatchingAFilmGrowthLawTo
